import Mathlib

/-!
# Photon-assisted tunnelling: net electron transfer rate and photon balance

A tunnel junction at dc bias V is coupled to a resonator of frequency ω and capacitance C. The photon voltage is v = ħω/e. The photon number n is nn, treated as a real variable, and l2 is the coupling λ² = e/(2Cv). Without the resonator, the forward tunnelling rates Γ₊ at V+v, V, V−v are fp, f0, fm, and the backward rates Γ₋ at these voltages are rp, r0, rm. All eight quantities are assumed positive. The dc characteristic is I = e(Γ₊ − Γ₋).

The premise is the golden rule to order λ², for λ²(2n+1) ≪ 1, with these weighted channels: photon absorption has weight λ²n (forward fp, backward rm), emission has weight λ²(n+1) (forward fm, backward rp), and tunnelling without photon exchange has weight 1 − λ²(2n+1) (forward f0, backward r0).
-/

open Real

namespace PhotonAssistedTunnellingNetElectronTransfer

/-- The derivative with respect to the photon number of the net electron transfer rate, forward minus backward summed over the weighted channels, is λ² times the second difference of Γ₊ − Γ₋, that is λ²[I(V+v) − 2I(V) + I(V−v)]/e. -/
theorem net_transfer_rate_slope_in_photon_number_eq_second_difference (nn l2 fp f0 fm rp r0 rm : ℝ) (hnn : 0 < nn) (hl2 : 0 < l2) (hfp : 0 < fp) (hf0 : 0 < f0)
    (hfm : 0 < fm) (hrp : 0 < rp) (hr0 : 0 < r0) (hrm : 0 < rm) :
    deriv (fun nn ↦ (1 - l2 * (2 * nn + 1)) * (f0 - r0) + l2 * nn * (fp - rm) + l2 * (nn + 1) * (fm - rp)) nn = l2 * (fp - rp - 2 * (f0 - r0) + (fm - rm)) := by
  have hder : HasDerivAt (fun nn ↦ (1 - l2 * (2 * nn + 1)) * (f0 - r0) + l2 * nn * (fp - rm) + l2 * (nn + 1) * (fm - rp)) _ nn :=
    (((((((hasDerivAt_id' _).const_mul 2).add_const 1).const_mul l2).const_sub 1).mul_const (f0 - r0)).fun_add (((hasDerivAt_id' _).const_mul l2).mul_const (fp - rm))).fun_add ((((hasDerivAt_id' _).add_const 1).const_mul l2).mul_const (fm - rp))
  rw [hder.deriv]
  ring

/-- The photon emission rate minus the absorption rate equals −κn, with κ = λ²[I(V+v) − I(V−v)]/e, plus the spontaneous emission term λ²[Γ₊(V−v) + Γ₋(V+v)], which is independent of n. -/
theorem net_photon_rate_eq_damping_plus_spontaneous_emission (nn l2 fp fm rp rm : ℝ) (hnn : 0 < nn) (hl2 : 0 < l2) (hfp : 0 < fp) (hfm : 0 < fm)
    (hrp : 0 < rp) (hrm : 0 < rm) :
    (-l2) * nn * (fp + rm) + l2 * (nn + 1) * (fm + rp) = (-l2) * nn * (fp - rp - (fm - rm)) + l2 * (fm + rp) := by
  ring

end PhotonAssistedTunnellingNetElectronTransfer
